import Mathlib

/-!
# Quadratic barrier for concerted electron capture and bond cleavage

A molecule RCl captures a trapped electron and releases Cl⁻ in one step. The intact bond follows a Morse curve with bond energy d and range parameter β; the product curve is its repulsive term. For bond stretch y, Y = 1−exp(−β·y). The medium, with coordinate q, costs kq·q²/2, plus −f·q once the charge is on chlorine; X = kq·q/f, and l = f²/(2·kq) is the reorganisation energy. The free energies are d·Y²+l·X² for reactants and g+d·(1−Y)²+l·(1−X)² for products, with reaction free energy g. For |g| < d+l, the barrier G is the lowest reactant energy where both are equal, at X = Y = sg. u is a change of g. A is the cost of moving the electron from trap to separated chlorine atom at q = 0, including remaining constants, so g = d+A−l; Gc and sc are G and sg written with A.
-/

open Real

namespace QuadraticBarrierForConcertedElectronCapture

/-- The medium energy with the charge on chlorine is a parabola in X centred at X = 1, lowered by the reorganisation energy f²/(2·kq). -/
theorem medium_energy_complete_square (kq f q : ℝ) (hkq : 0 < kq) (hf : 0 < f) :
    kq * q ^ 2 / 2 - f * q = f ^ 2 / (2 * kq) * (1 - kq * q / f) ^ 2 - f ^ 2 / (2 * kq) := by
  field_simp
  ring

/-- The product free energy minus the reactant free energy is linear in the bond coordinate Y and the medium coordinate X. -/
theorem free_energy_gap_linear (d l X Y g : ℝ) (hd : 0 < d) (hl : 0 < l) :
    g + d * (1 - Y) ^ 2 + l * (1 - X) ^ 2 - d * Y ^ 2 - l * X ^ 2 = g + d + l - 2 * (d * Y + l * X) := by
  ring

/-- The reactant free energy times d + l equals the square of d·Y + l·X plus d·l times the square of X − Y. -/
theorem reactant_energy_square_decomposition (d l X Y : ℝ) (hd : 0 < d) (hl : 0 < l) :
    (d + l) * (d * Y ^ 2 + l * X ^ 2) = (d * Y + l * X) ^ 2 + d * l * (X - Y) ^ 2 := by
  ring

/-- The barrier of the reverse step, G − g, equals (d + l)·(1 − sg)². -/
theorem reverse_barrier_eq (d l g G sg : ℝ) (hd : 0 < d) (hl : 0 < l) (eG : G = (d + l) / 4 * (1 + g / (d + l)) ^ 2)
    (esg : sg = (1 + g / (d + l)) / 2) :
    G - g = (d + l) * (1 - sg) ^ 2 := by
  subst esg eG
  field_simp
  ring

/-- The derivative of the barrier with respect to the reaction free energy, at fixed bond energy and reorganisation energy, equals the crossing coordinate sg. -/
theorem deriv_barrier_reaction_free_energy (d l g sg : ℝ) (hd : 0 < d) (hl : 0 < l) (esg : sg = (1 + g / (d + l)) / 2) :
    deriv (fun g ↦ (d + l) / 4 * (1 + g / (d + l)) ^ 2) g = sg := by
  subst esg
  have hder : HasDerivAt (fun g ↦ (d + l) / 4 * (1 + g / (d + l)) ^ 2) _ g :=
    ((((hasDerivAt_id' _).div_const (d + l)).const_add 1).fun_pow 2).const_mul ((d + l) / 4)
  rw [hder.deriv]
  grind

/-- When the reaction free energy changes by u, the barrier expression changes by exactly sg·u + u²/(4·(d + l)). -/
theorem barrier_change_for_finite_shift (d l g u G sg : ℝ) (hd : 0 < d) (hl : 0 < l)
    (eG : G = (d + l) / 4 * (1 + g / (d + l)) ^ 2) (esg : sg = (1 + g / (d + l)) / 2) :
    (d + l) / 4 * (1 + (g + u) / (d + l)) ^ 2 - G = sg * u + u ^ 2 / (4 * (d + l)) := by
  subst esg eG
  field_simp
  ring

/-- With the reaction free energy written as d + A − l, the barrier expression becomes (2·d + A)²/(4·(d + l)). -/
theorem barrier_in_terms_of_electron_transfer_cost (d l A Gc : ℝ) (hd : 0 < d) (hl : 0 < l) (eGc : Gc = (2 * d + A) ^ 2 / (4 * (d + l))) :
    (d + l) / 4 * (1 + (d + A - l) / (d + l)) ^ 2 = Gc := by
  subst eGc
  field_simp
  ring

/-- The derivative of the barrier with respect to the bond energy, at fixed reaction free energy and reorganisation energy, is sg·(1 − sg). -/
theorem deriv_barrier_bond_energy_fixed_reaction_free_energy (d l g sg : ℝ) (hd : 0 < d) (hl : 0 < l) (esg : sg = (1 + g / (d + l)) / 2) :
    deriv (fun d ↦ (d + l) / 4 * (1 + g / (d + l)) ^ 2) d = sg * (1 - sg) := by
  subst esg
  have hder : HasDerivAt (fun d ↦ (d + l) / 4 * (1 + g / (d + l)) ^ 2) _ d :=
    (((hasDerivAt_id' _).add_const l).div_const 4).fun_mul ((((hasDerivAt_const _ g).fun_div ((hasDerivAt_id' _).add_const l) (by positivity)).const_add 1).fun_pow 2)
  rw [hder.deriv]
  grind

/-- The derivative of the barrier with respect to the reorganisation energy, at fixed reaction free energy and bond energy, is sg·(1 − sg). -/
theorem deriv_barrier_reorganisation_energy_fixed_reaction_free_energy (d l g sg : ℝ) (hd : 0 < d) (hl : 0 < l) (esg : sg = (1 + g / (d + l)) / 2) :
    deriv (fun l ↦ (d + l) / 4 * (1 + g / (d + l)) ^ 2) l = sg * (1 - sg) := by
  subst esg
  have hder : HasDerivAt (fun l ↦ (d + l) / 4 * (1 + g / (d + l)) ^ 2) _ l :=
    (((hasDerivAt_id' _).const_add d).div_const 4).fun_mul ((((hasDerivAt_const _ g).fun_div ((hasDerivAt_id' _).const_add d) (by positivity)).const_add 1).fun_pow 2)
  rw [hder.deriv]
  grind

/-- The derivative of the barrier with respect to the bond energy, at fixed A and reorganisation energy, is sc·(2 − sc). -/
theorem deriv_barrier_bond_energy_fixed_transfer_cost (d l A sc : ℝ) (hd : 0 < d) (hl : 0 < l) (esc : sc = (2 * d + A) / (2 * (d + l))) :
    deriv (fun d ↦ (2 * d + A) ^ 2 / (4 * (d + l))) d = sc * (2 - sc) := by
  subst esc
  have hder : HasDerivAt (fun d ↦ (2 * d + A) ^ 2 / (4 * (d + l))) _ d :=
    ((((hasDerivAt_id' _).const_mul 2).add_const A).fun_pow 2).fun_div (((hasDerivAt_id' _).add_const l).const_mul 4) (by positivity)
  rw [hder.deriv]
  field_simp
  ring

/-- The derivative of the barrier with respect to the reorganisation energy, at fixed A and bond energy, is −sc². -/
theorem deriv_barrier_reorganisation_energy_fixed_transfer_cost (d l A sc : ℝ) (hd : 0 < d) (hl : 0 < l) (esc : sc = (2 * d + A) / (2 * (d + l))) :
    deriv (fun l ↦ (2 * d + A) ^ 2 / (4 * (d + l))) l = -sc ^ 2 := by
  subst esc
  have hder : HasDerivAt (fun l ↦ (2 * d + A) ^ 2 / (4 * (d + l))) _ l :=
    (hasDerivAt_const _ ((2 * d + A) ^ 2)).fun_div (((hasDerivAt_id' _).const_add d).const_mul 4) (by positivity)
  rw [hder.deriv]
  field_simp
  ring

end QuadraticBarrierForConcertedElectronCapture
